import Mathlib

/-!
# Time per oxide cycle in metal ALD with periodic reduction

A metal film is made by atomic layer deposition (ALD) in identical blocks. In each block, n oxide cycles of duration tc each add the same oxide thickness, and a reduction step then converts all the new oxide to metal. Each block also has a fixed overhead time t0.

The reduction time is taken as a·n + b·n². The linear term, with coefficient a, comes from the reaction at the oxide–metal interface. The quadratic term, with coefficient b, comes from diffusion through the metal already formed.

Without a nucleation delay, tau is the block time divided by n. With a delay, m is the number of additional cycles at the start of the block that last tc each but add no oxide. The symbols n1 and n2 are the different numbers of oxide cycles in two blocks with the same a and b.
-/

open Real

namespace TimePerOxideCycleInMetal

/-- Adding one oxide cycle to a block of n cycles changes the time per oxide cycle by b − t0/(n(n + 1)). -/
theorem change_in_time_per_cycle_on_adding_one_cycle (n tc t0 a b tau : ℝ) (hn : 0 < n) (htc : 0 < tc) (ht0 : 0 < t0) (ha : 0 < a)
    (hb : 0 < b) (etau : tau = tc + a + t0 / n + b * n) :
    tc + a + t0 / (n + 1) + b * (n + 1) - tau = b - t0 / (n * (n + 1)) := by
  subst etau
  field_simp
  ring

/-- With m initial cycles that add no oxide, the block time per growing cycle has the same form as without the delay, with the overhead t0 replaced by t0 + m·tc. -/
theorem time_per_growing_cycle_with_nucleation_delay (n tc t0 a b m : ℝ) (hn : 0 < n) (htc : 0 < tc) (ht0 : 0 < t0) (ha : 0 < a) (hb : 0 < b)
    (hm : 0 < m) :
    ((n + m) * tc + t0 + a * n + b * n ^ 2) / n = tc + a + (t0 + m * tc) / n + b * n := by
  field_simp
  ring

/-- For two blocks of different length, the difference between their reduction times per oxide cycle, divided by the difference between their cycle numbers, equals the coefficient b of the quadratic term in the reduction time. -/
theorem quadratic_coefficient_from_two_reduction_times (a b n1 n2 : ℝ) (ha : 0 < a) (hb : 0 < b) (hn1 : 0 < n1) (hn2 : 0 < n2)
    (hne : n2 - n1 ≠ 0) :
    ((a * n2 + b * n2 ^ 2) / n2 - (a * n1 + b * n1 ^ 2) / n1) / (n2 - n1) = b := by
  field_simp
  ring

end TimePerOxideCycleInMetal
